import Mathlib

/-!
# Stark constants of OH from hexapole and quadrupole focusing voltages

OH molecules of mass M0 and axial speed sp fly through a hexapole (length L1, focusing voltage V1) or a quadrupole (length L2, focusing voltage V2), both of inner radius a. Electrodes alternate between plus and minus the voltage, written V for a general value; r is the distance from the axis.

The Stark energy is taken as mu·E in the hexapole and, up to a constant, as sc·E² in the quadrupole, where E is the field strength, mu the effective dipole moment and sc the quadratic Stark coefficient. The lens ends are sharp, the axial speed is constant, and a molecule starting on the axis at the entrance first returns to it at the exit.

The values inferred from the focusing voltages are muf for mu, sf for sc, and df for the zero-field splitting of the two Λ components, which is mu²/sc.
-/

open Real

namespace StarkConstantsOfOhFromHexapole

/-- In the hexapole, the radial derivative of the linear Stark energy is M0·ω²·r, with ω² = 6·mu·V/(M0·a³). -/
theorem hexapole_linear_stark_energy_gradient (r a V mu M0 : ℝ) (hr : 0 < r) (ha : 0 < a) (hV : 0 < V) (hmu : 0 < mu) (hM0 : 0 < M0) :
    deriv (fun r ↦ mu * 3 * V * r ^ 2 / a ^ 3) r = M0 * (6 * mu * V / (M0 * a ^ 3)) * r := by
  have hder : HasDerivAt (fun r ↦ mu * 3 * V * r ^ 2 / a ^ 3) _ r :=
    (((hasDerivAt_id' _).fun_pow 2).const_mul (mu * 3 * V)).div_const (a ^ 3)
  rw [hder.deriv]
  field_simp
  ring

/-- In the quadrupole, the radial derivative of the quadratic Stark energy is M0·ω²·r, with ω² = 8·sc·V²/(M0·a⁴). -/
theorem quadrupole_quadratic_stark_energy_gradient (r a V M0 sc : ℝ) (hr : 0 < r) (ha : 0 < a) (hV : 0 < V) (hM0 : 0 < M0) (hsc : 0 < sc) :
    deriv (fun r ↦ sc * (2 * V * r / a ^ 2) ^ 2) r = M0 * (8 * sc * V ^ 2 / (M0 * a ^ 4)) * r := by
  have hder : HasDerivAt (fun r ↦ sc * (2 * V * r / a ^ 2) ^ 2) _ r :=
    ((((hasDerivAt_id' _).const_mul (2 * V)).div_const (a ^ 2)).fun_pow 2).const_mul sc
  rw [hder.deriv]
  grind

/-- With the inferred effective dipole moment muf, the squared angular frequency of the radial motion in the hexapole equals (π·sp/L1)², as refocusing at the exit requires. -/
theorem inferred_dipole_satisfies_hexapole_focusing_condition (a M0 sp L1 V1 muf : ℝ) (ha : 0 < a) (hM0 : 0 < M0) (hsp : 0 < sp) (hL1 : 0 < L1)
    (hV1 : 0 < V1) (emuf : muf = π ^ 2 * M0 * sp ^ 2 * a ^ 3 / (6 * L1 ^ 2 * V1)) :
    6 * muf * V1 / (M0 * a ^ 3) = (π * sp / L1) ^ 2 := by
  subst emuf
  field_simp

/-- With the inferred Stark coefficient sf, the squared angular frequency of the radial motion in the quadrupole equals (π·sp/L2)², as refocusing at the exit requires. -/
theorem inferred_stark_coefficient_satisfies_quadrupole_focusing_condition (a M0 sp L2 V2 sf : ℝ) (ha : 0 < a) (hM0 : 0 < M0) (hsp : 0 < sp) (hL2 : 0 < L2)
    (hV2 : 0 < V2) (esf : sf = π ^ 2 * M0 * sp ^ 2 * a ^ 4 / (8 * L2 ^ 2 * V2 ^ 2)) :
    8 * sf * V2 ^ 2 / (M0 * a ^ 4) = (π * sp / L2) ^ 2 := by
  subst esf
  field_simp

/-- The square of the inferred effective dipole moment divided by the inferred Stark coefficient equals the stated expression for the Λ splitting df in terms of mass, speed, inner radius, lens lengths and focusing voltages. -/
theorem lambda_splitting_from_inferred_dipole_and_stark_coefficient (a M0 sp L1 L2 V1 V2 df muf sf : ℝ) (ha : 0 < a) (hM0 : 0 < M0) (hsp : 0 < sp)
    (hL1 : 0 < L1) (hL2 : 0 < L2) (hV1 : 0 < V1) (hV2 : 0 < V2)
    (edf : df = 2 * π ^ 2 / 9 * M0 * sp ^ 2 * a ^ 2 * L2 ^ 2 * V2 ^ 2 / (L1 ^ 4 * V1 ^ 2))
    (emuf : muf = π ^ 2 * M0 * sp ^ 2 * a ^ 3 / (6 * L1 ^ 2 * V1))
    (esf : sf = π ^ 2 * M0 * sp ^ 2 * a ^ 4 / (8 * L2 ^ 2 * V2 ^ 2)) :
    muf ^ 2 / sf = df := by
  subst esf emuf edf
  field_simp
  ring

/-- The relative sensitivity of the inferred effective dipole moment to the beam speed, that is, the derivative of ln muf with respect to ln sp, is 2. -/
theorem inferred_dipole_relative_sensitivity_to_speed (a M0 sp L1 V1 muf : ℝ) (ha : 0 < a) (hM0 : 0 < M0) (hsp : 0 < sp) (hL1 : 0 < L1)
    (hV1 : 0 < V1) (emuf : muf = π ^ 2 * M0 * sp ^ 2 * a ^ 3 / (6 * L1 ^ 2 * V1)) :
    sp * deriv (fun sp ↦ π ^ 2 * M0 * sp ^ 2 * a ^ 3 / (6 * L1 ^ 2 * V1)) sp / muf = 2 := by
  subst emuf
  have hder : HasDerivAt (fun sp ↦ π ^ 2 * M0 * sp ^ 2 * a ^ 3 / (6 * L1 ^ 2 * V1)) _ sp :=
    ((((hasDerivAt_id' _).fun_pow 2).const_mul (π ^ 2 * M0)).mul_const (a ^ 3)).div_const (6 * L1 ^ 2 * V1)
  rw [hder.deriv]
  field_simp
  ring

/-- The relative sensitivity of the inferred effective dipole moment to the hexapole focusing voltage, that is, the derivative of ln muf with respect to ln V1, is −1. -/
theorem inferred_dipole_relative_sensitivity_to_hexapole_voltage (a M0 sp L1 V1 muf : ℝ) (ha : 0 < a) (hM0 : 0 < M0) (hsp : 0 < sp) (hL1 : 0 < L1)
    (hV1 : 0 < V1) (emuf : muf = π ^ 2 * M0 * sp ^ 2 * a ^ 3 / (6 * L1 ^ 2 * V1)) :
    V1 * deriv (fun V1 ↦ π ^ 2 * M0 * sp ^ 2 * a ^ 3 / (6 * L1 ^ 2 * V1)) V1 / muf = -1 := by
  subst emuf
  have hder : HasDerivAt (fun V1 ↦ π ^ 2 * M0 * sp ^ 2 * a ^ 3 / (6 * L1 ^ 2 * V1)) _ V1 :=
    (hasDerivAt_const _ (π ^ 2 * M0 * sp ^ 2 * a ^ 3)).fun_div ((hasDerivAt_id' _).const_mul (6 * L1 ^ 2)) (by positivity)
  rw [hder.deriv]
  field_simp
  ring

/-- The relative sensitivity of the inferred Stark coefficient to the beam speed, that is, the derivative of ln sf with respect to ln sp, is 2. -/
theorem inferred_stark_coefficient_relative_sensitivity_to_speed (a M0 sp L2 V2 sf : ℝ) (ha : 0 < a) (hM0 : 0 < M0) (hsp : 0 < sp) (hL2 : 0 < L2)
    (hV2 : 0 < V2) (esf : sf = π ^ 2 * M0 * sp ^ 2 * a ^ 4 / (8 * L2 ^ 2 * V2 ^ 2)) :
    sp * deriv (fun sp ↦ π ^ 2 * M0 * sp ^ 2 * a ^ 4 / (8 * L2 ^ 2 * V2 ^ 2)) sp / sf = 2 := by
  subst esf
  have hder : HasDerivAt (fun sp ↦ π ^ 2 * M0 * sp ^ 2 * a ^ 4 / (8 * L2 ^ 2 * V2 ^ 2)) _ sp :=
    ((((hasDerivAt_id' _).fun_pow 2).const_mul (π ^ 2 * M0)).mul_const (a ^ 4)).div_const (8 * L2 ^ 2 * V2 ^ 2)
  rw [hder.deriv]
  field_simp
  ring

end StarkConstantsOfOhFromHexapole
